import Mathlib

/-!
# Metal uptake per cycle in alternating precursor and water pulses

A precursor MLₙ, such as Al(CH₃)₃, and water are pulsed alternately over a hydroxylated surface in steady growth. Amounts are per area. sn counts ligands per metal atom, sH is the surface hydrogen consumed per metal pulse (ligands leaving as HL), and sL the ligand density of a full layer, proportional to 1/radius². With intact ligands, an initially ligand-free surface and a full final layer, metal uptake is (sL + sH)/sn. The factor ss multiplies the ligand radius. A first-order model has dimensionless dose sD and saturated uptake sS.

In a feedback model, water leaves the fraction se of the ligands behind; each removed ligand consumes one water molecule and yields one hydroxyl group. The fraction sb of these groups survives and reacts in the next metal pulse; the rest condense in pairs, releasing water. Metal uptake is then (1 + sb)(1 − se)·sL/sn.
-/

open Real

namespace MetalUptakePerCycleInAlternating

/-- At fixed sL and sn, sH times the derivative of the logarithm of the metal uptake with respect to sH equals sH/(sL + sH), the share of the incoming ligands that leaves as HL during the metal pulse. -/
theorem log_sensitivity_of_uptake_to_hydrogen_eq_leaving_share (sL sH sn : ℝ) (hsL : 0 < sL) (hsH : 0 < sH) (hsn : 0 < sn) :
    sH * deriv (fun sH ↦ log ((sL + sH) / sn)) sH = sH / (sL + sH) := by
  have hder : HasDerivAt (fun sH ↦ log ((sL + sH) / sn)) _ sH :=
    (((hasDerivAt_id' _).const_add sL).div_const sn).log (by positivity)
  rw [hder.deriv]
  field_simp

/-- When the full-layer ligand density goes from sL to sL/ss² at fixed sH, the relative change in metal uptake is 1/ss² − 1 times the share of ligands that originally stayed on the surface, 1 − sH/(sL + sH). -/
theorem relative_uptake_change_on_scaling_ligand_radius (sL sH ss : ℝ) (hsL : 0 < sL) (hsH : 0 < sH) (hss : 0 < ss) :
    (sL / ss ^ 2 + sH) / (sL + sH) - 1 = (1 - sH / (sL + sH)) * (1 / ss ^ 2 - 1) := by
  field_simp
  ring

/-- The derivative of the uptake sS·(1 − exp(−sD)) with respect to the dose sD equals the saturated uptake sS minus the uptake at that dose. -/
theorem exponential_saturation_satisfies_first_order_law (sD sS : ℝ) (hsD : 0 < sD) (hsS : 0 < sS) :
    deriv (fun sD ↦ sS * (1 - exp (-sD))) sD = sS - sS * (1 - exp (-sD)) := by
  have hder : HasDerivAt (fun sD ↦ sS * (1 - exp (-sD))) _ sD :=
    ((hasDerivAt_id' _).fun_neg.exp.const_sub 1).const_mul sS
  rw [hder.deriv]
  ring

/-- In the feedback model, the water consumed in removing ligands, (1 − se)·sL, minus the water released by condensation, (1 − sb)(1 − se)·sL/2, equals sn/2 times the metal uptake (1 + sb)(1 − se)·sL/sn. -/
theorem net_water_uptake_with_feedback_eq_half_n_times_metal_uptake (sL sn sb se : ℝ) (hsL : 0 < sL) (hsn : 0 < sn) (hsb : 0 < sb) (hse : 0 < se) :
    (1 - se) * sL - (1 - sb) * (1 - se) * sL / 2 = sn / 2 * (1 + sb) * (1 - se) * sL / sn := by
  field_simp
  ring

end MetalUptakePerCycleInAlternating
